import Mathlib

/-!
# The Volmer isotherm for a mobile adsorbed layer of hard discs

Molecules such as CCl₄ on smooth carbon are modelled as hard discs moving in a plane, in equilibrium with their ideal vapour at pressure p and fixed temperature T. In the theorems, ns is the number of molecules per area, bs the excluded area per molecule (not its footprint), and th = ns·bs the coverage. The spreading pressure Π is assumed to obey the Volmer equation Π = (kT/bs)·th/(1 − th), with k Boltzmann's constant; equivalently, Π/(ns·kT) = 1/(1 − ns·bs). The Gibbs adsorption equation dΠ = ns·kT·d ln p then gives d ln p/d th as the derivative of th/(1 − th), divided by th. Integration yields the isotherm H·bs·p = (th/(1 − th))·exp(th/(1 − th)), where H is Henry's constant. By Widom's relation ns = H·p·P, the probability that a randomly inserted disc overlaps no other is, in this model, P = (1 − ns·bs)·exp(−ns·bs/(1 − ns·bs)).
-/

open Real

namespace TheVolmerIsothermForAMobile

/-- For positive coverage th ≠ 1, the derivative of th/(1 − th) with respect to th, divided by th, equals 1/(th·(1 − th)²). This is the expression for d ln p/d th in a Volmer layer. -/
theorem gibbs_volmer_log_pressure_slope (th : ℝ) (hth : 0 < th) (hne : 1 - th ≠ 0) (hne1 : th * (1 - th) ^ 2 ≠ 0) :
    deriv (fun th ↦ th / (1 - th)) th / th = 1 / (th * (1 - th) ^ 2) := by
  have hder : HasDerivAt (fun th ↦ th / (1 - th)) _ th :=
    (hasDerivAt_id' _).fun_div ((hasDerivAt_id' _).const_sub 1) hne
  rw [hder.deriv]
  field_simp
  ring

/-- For positive coverage th ≠ 1, the expression 1/(th·(1 − th)²) splits into the partial fractions 1/th + 1/(1 − th) + 1/(1 − th)². -/
theorem log_pressure_slope_partial_fractions (th : ℝ) (hth : 0 < th) (hne : th * (1 - th) ^ 2 ≠ 0) (hne1 : 1 - th ≠ 0)
    (hne2 : (1 - th) ^ 2 ≠ 0) :
    1 / (th * (1 - th) ^ 2) = 1 / th + 1 / (1 - th) + 1 / (1 - th) ^ 2 := by
  field_simp
  ring

/-- For positive coverage th ≠ 1, the derivative of log(th/(1 − th)) + th/(1 − th) with respect to th is 1/(th·(1 − th)²). -/
theorem log_pressure_slope_antiderivative (th : ℝ) (hth : 0 < th) (hne : 1 - th ≠ 0) (hne1 : th * (1 - th) ^ 2 ≠ 0) :
    deriv (fun th ↦ log (th / (1 - th)) + th / (1 - th)) th = 1 / (th * (1 - th) ^ 2) := by
  have hder : HasDerivAt (fun th ↦ log (th / (1 - th)) + th / (1 - th)) _ th :=
    (((hasDerivAt_id' _).fun_div ((hasDerivAt_id' _).const_sub 1) hne).log (by positivity)).fun_add ((hasDerivAt_id' _).fun_div ((hasDerivAt_id' _).const_sub 1) hne)
  rw [hder.deriv]
  field_simp
  ring

/-- The derivative of the Volmer insertion probability (1 − ns·bs)·exp(−ns·bs/(1 − ns·bs)) with respect to the density ns is −2·bs at zero density. -/
theorem insertion_probability_slope_at_zero_density (bs : ℝ) (hbs : 0 < bs) (hne : 1 - 0 * bs ≠ 0) :
    deriv (fun ns ↦ (1 - ns * bs) * exp ((-ns) * bs / (1 - ns * bs))) 0 = (-2) * bs := by
  have hder : HasDerivAt (fun ns ↦ (1 - ns * bs) * exp ((-ns) * bs / (1 - ns * bs))) _ 0 :=
    (((hasDerivAt_id' _).mul_const bs).const_sub 1).fun_mul (((hasDerivAt_id' _).fun_neg.mul_const bs).fun_div (((hasDerivAt_id' _).mul_const bs).const_sub 1) (by positivity)).exp
  rw [hder.deriv]
  simp
  ring

/-- The derivative of the Volmer compressibility factor 1/(1 − ns·bs) with respect to the density ns equals the excluded area bs at zero density. -/
theorem compressibility_factor_slope_at_zero_density (bs : ℝ) (hbs : 0 < bs) (hne : 1 - 0 * bs ≠ 0) :
    deriv (fun ns ↦ 1 / (1 - ns * bs)) 0 = bs := by
  have hder : HasDerivAt (fun ns ↦ 1 / (1 - ns * bs)) _ 0 :=
    (hasDerivAt_const _ 1).fun_div (((hasDerivAt_id' _).mul_const bs).const_sub 1) (by positivity)
  rw [hder.deriv]
  ring

end TheVolmerIsothermForAMobile
